import Mathlib

/-!
# Relativistic exchange energy of the electron gas: prefactors and the Coulomb and transverse parts

A uniform electron gas at zero temperature fills positive-energy Dirac plane waves up to the Fermi wave number kF. Its exchange energy is taken to first order in the squared charge, in the Coulomb gauge and the no-pair prescription, and comes from the instantaneous Coulomb interaction and from transverse photons. Units are Hartree atomic units, and cc is the speed of light. With momenta p = k/cc, the exchange energy per volume is minus a prefactor times ∫d³p ∫d³p′ K, where the kernel K depends only on |p|, |p′| and the angle between the momenta.

Further, b = kF/cc, eta = √(1 + b²) and tb = arsinh b. Phi is the exchange energy per volume divided by its nonrelativistic value −kF⁴/(4π³). PhiC and PhiT are the Coulomb and transverse-photon contributions, divided by the same value. The closed forms of these three factors enter as hypotheses.
-/

open Real

namespace RelativisticExchangeEnergyOfTheElectron

/-- The factor 1/2 of the pair sum, the factor 4π/cc² of the interaction and the factor cc⁶/(2π)⁶ of the two momentum integrals multiply to the prefactor cc⁴/(2π)⁵. -/
theorem exchange_prefactor_in_scaled_momenta (cc : ℝ) (hcc : 0 < cc) :
    1 / 2 * 4 * π * cc ^ 6 / (cc ^ 2 * (2 * π) ^ 6) = cc ^ 4 / (2 * π) ^ 5 := by
  field_simp
  ring

/-- The prefactor cc⁴/(2π)⁵, multiplied by the factor 8π² from the three angles on which the kernel does not depend, equals cc⁴/(4π³). -/
theorem exchange_prefactor_times_angular_factor (cc : ℝ) (hcc : 0 < cc) :
    8 * π ^ 2 * cc ^ 4 / (2 * π) ^ 5 = cc ^ 4 / (4 * π ^ 3) := by
  field_simp
  ring

/-- For b > 0, the given closed forms of the Coulomb factor PhiC and the transverse factor PhiT add up to the total relativistic factor Phi = 1 − (3/2)·[(b·eta − tb)/b²]². -/
theorem coulomb_and_transverse_factors_sum_to_total (b eta tb Phi PhiC PhiT : ℝ) (hb : 0 < b) (eeta : eta = √(1 + b ^ 2))
    (etb : tb = arsinh b) (ePhi : Phi = 1 - 3 / 2 * ((b * eta - tb) / b ^ 2) ^ 2)
    (ePhiC : PhiC = 5 / 6 + 1 / (3 * b ^ 2) + 2 * eta * tb / (3 * b) - 2 * eta ^ 4 * log eta / (3 * b ^ 4) - 1 / 2 * ((b * eta - tb) / b ^ 2) ^ 2)
    (ePhiT : PhiT = 1 / 6 - 1 / (3 * b ^ 2) - 2 * eta * tb / (3 * b) + 2 * eta ^ 4 * log eta / (3 * b ^ 4) - ((b * eta - tb) / b ^ 2) ^ 2) :
    PhiC + PhiT = Phi := by
  subst ePhiT ePhiC ePhi etb eeta
  ring

end RelativisticExchangeEnergyOfTheElectron
